import Mathlib

/-!
# Electron extinction time in the afterglow of an electronegative plasma

In the afterglow of a quasineutral plasma with singly charged ions, there is no ionization, detachment or volume recombination. Positive ions leave for the surfaces at constant rate w per ion. Electrons attach at constant rate v per electron, forming negative ions that stay trapped while electrons remain. Until the electrons vanish, the positive-ion, negative-ion and electron densities obey dnₚ/dt = −w·nₚ, dnₙ/dt = v·nₑ and nₚ = nₑ + nₙ.

Here t is the time since the power was switched off, n0 the initial positive-ion density, and f the initial electron fraction nₑ/nₚ, between 0 and 1. The symbols npt and net denote nₚ and nₑ at time t, and ts is the electron extinction time, given by ln[1+f(v−w)/w]/(v−w). In the last theorem both rates are multiplied by 1/(1+t/tau), with time constant tau.
-/

open Real

namespace ElectronExtinctionTimeInTheAfterglow

/-- For v ≠ w, the electron density net = n0·[f·exp(−vt) − w·(exp(−wt) − exp(−vt))/(v − w)] has time derivative −v·net − w·npt, where npt = n0·exp(−wt). The two terms are the losses to attachment and to the surfaces. -/
theorem electron_density_satisfies_balance (t v w n0 f net npt : ℝ) (ht : 0 < t) (hv : 0 < v) (hw : 0 < w) (hn0 : 0 < n0)
    (hf : 0 < f) (hne : v - w ≠ 0)
    (enet : net = n0 * (f * exp ((-v) * t) - w * (exp ((-w) * t) - exp ((-v) * t)) / (v - w)))
    (enpt : npt = n0 * exp ((-w) * t)) :
    deriv (fun t ↦ n0 * (f * exp ((-v) * t) - w * (exp ((-w) * t) - exp ((-v) * t)) / (v - w))) t = (-v) * net - w * npt := by
  subst enpt enet
  have hder : HasDerivAt (fun t ↦ n0 * (f * exp ((-v) * t) - w * (exp ((-w) * t) - exp ((-v) * t)) / (v - w))) _ t :=
    ((((hasDerivAt_id' _).const_mul (-v)).exp.const_mul f).fun_sub (((((hasDerivAt_id' _).const_mul (-w)).exp.fun_sub ((hasDerivAt_id' _).const_mul (-v)).exp).const_mul w).div_const (v - w))).const_mul n0
  rw [hder.deriv]
  field_simp
  ring

/-- For v ≠ w, the negative-ion density, written as n0·exp(−wt) minus the expression for the electron density net, has time derivative v·net. -/
theorem negative_ion_density_satisfies_attachment_balance (t v w n0 f net : ℝ) (ht : 0 < t) (hv : 0 < v) (hw : 0 < w) (hn0 : 0 < n0) (hf : 0 < f)
    (hne : v - w ≠ 0)
    (enet : net = n0 * (f * exp ((-v) * t) - w * (exp ((-w) * t) - exp ((-v) * t)) / (v - w))) :
    deriv (fun t ↦ n0 * exp ((-w) * t) - n0 * (f * exp ((-v) * t) - w * (exp ((-w) * t) - exp ((-v) * t)) / (v - w))) t = v * net := by
  subst enet
  have hder : HasDerivAt (fun t ↦ n0 * exp ((-w) * t) - n0 * (f * exp ((-v) * t) - w * (exp ((-w) * t) - exp ((-v) * t)) / (v - w))) _ t :=
    (((hasDerivAt_id' _).const_mul (-w)).exp.const_mul n0).fun_sub (((((hasDerivAt_id' _).const_mul (-v)).exp.const_mul f).fun_sub (((((hasDerivAt_id' _).const_mul (-w)).exp.fun_sub ((hasDerivAt_id' _).const_mul (-v)).exp).const_mul w).div_const (v - w))).const_mul n0)
  rw [hder.deriv]
  field_simp
  ring

/-- At t = 0 the expression for the electron density equals f·n0. -/
theorem electron_density_initial_value (v w n0 f : ℝ) (hv : 0 < v) (hw : 0 < w) (hn0 : 0 < n0) (hf : 0 < f) (hne : v - w ≠ 0) :
    n0 * (f * exp ((-v) * 0) - w * (exp ((-w) * 0) - exp ((-v) * 0)) / (v - w)) = f * n0 := by
  simp
  ring

/-- The argument 1 + f(v − w)/w of the logarithm in the extinction-time formula equals 1 − f + f·v/w. -/
theorem extinction_time_log_argument_eq (v w f : ℝ) (hv : 0 < v) (hw : 0 < w) (hf : 0 < f) :
    1 + f * (v - w) / w = 1 - f + f * v / w := by
  field_simp
  ring

/-- With the rate ratio r = v/w ≠ 1, the expression ln[1 + (r − 1)f]/(r − 1), divided by w, equals the extinction time ts. -/
theorem extinction_time_in_terms_of_rate_ratio (v w f ts : ℝ) (hv : 0 < v) (hw : 0 < w) (hf : 0 < f) (hne : v - w ≠ 0)
    (hne1 : v / w - 1 ≠ 0) (ets : ts = log (1 + f * (v - w) / w) / (v - w)) :
    log (1 + (v / w - 1) * f) / (v / w - 1) / w = ts := by
  subst ets
  field_simp

/-- Without attachment (v = 0), the extinction-time formula reduces to −ln(1 − f)/w. -/
theorem extinction_time_without_attachment (w f : ℝ) (hw : 0 < w) (hf : 0 < f) (hne : 0 - w ≠ 0) :
    log (1 + f * (0 - w) / w) / (0 - w) = (-log (1 - f)) / w := by
  grind

/-- For positive t and tau, the time derivative of tau·ln(1 + t/tau) is 1/(1 + t/tau), the factor by which both rates are slowed. -/
theorem antiderivative_of_rate_slowing_factor (t tau : ℝ) (ht : 0 < t) (htau : 0 < tau) :
    deriv (fun t ↦ tau * log (1 + t / tau)) t = 1 / (1 + t / tau) := by
  have hder : HasDerivAt (fun t ↦ tau * log (1 + t / tau)) _ t :=
    ((((hasDerivAt_id' _).div_const tau).const_add 1).log (by positivity)).const_mul tau
  rw [hder.deriv]
  field_simp

end ElectronExtinctionTimeInTheAfterglow
